import Mathlib

/-!
# Elastic forces on surface steps and buried steps in a strained film

A strained film on a stepped substrate has surface steps (height ds, spacing L) and buried interface steps. Both materials are isotropic, with Young's modulus Ys and Poisson ratio v; es is the linear misfit strain, equal in each direction, positive for compression. A surface step exerts the tangential force per length fs = Ys·es·ds/(1−v) (ff for a general force). Flamant's plane-strain solution is assumed: sxx, szz are normal stresses and skk the stress trace (tension positive) at lateral distance x and depth z. Misfitting material has interaction energy −es·skk per volume. Surface steps interact with energy per length a1s·ln|x| + a₂/x², where a1s = 2(1+v)·Ys·es²·ds²/(π(1−v)). For step displacements of wave number q (0<qL≤π), pp = qL(2π−qL) and bb = a1s·L²/a₂; the sums of (1−cos nqL)/n² and (1−cos nqL)/n⁴ over n≥1 are taken as pp/4 and pp²/48.
-/

open Real

namespace ElasticForcesOnSurfaceStepsAnd

/-- The stiffness of the surface step train without buried steps, in units of a1s/L² and with the values of the two sums inserted, is 2(−pp/4 + (6/bb)·pp²/48). This expression equals −pp/2 + pp²/(4·bb). -/
theorem step_train_stiffness_terms_simplify (bb pp : ℝ) (hbb : 0 < bb) (hpp : 0 < pp) :
    2 * ((-pp) / 4 + 6 / bb * pp ^ 2 / 48) = (-pp) / 2 + pp ^ 2 / (4 * bb) := by
  ring

/-- For Flamant's stresses under a tangential line force ff, the plane-strain trace (1+v)(sxx + szz) equals skk = −2(1+v)·ff·x/(π(x² + z²)). -/
theorem flamant_stresses_give_plane_strain_trace (x z ff v skk sxx szz : ℝ) (hx : 0 < x) (hz : 0 < z) (hff : 0 < ff) (hv : 0 < v)
    (eskk : skk = (-2) * (1 + v) * ff * x / (π * (x ^ 2 + z ^ 2)))
    (esxx : sxx = (-2) * ff * x ^ 3 / (π * (x ^ 2 + z ^ 2) ^ 2))
    (eszz : szz = (-2) * ff * x * z ^ 2 / (π * (x ^ 2 + z ^ 2) ^ 2)) :
    (1 + v) * (sxx + szz) = skk := by
  subst eszz esxx eskk
  field_simp
  ring

/-- With skk the stress trace of a surface step at distance x and depth zero, −es·ds·skk equals a1s/x. This is the energy per step length and per unit advance of a second surface step that adds film there. -/
theorem misfit_energy_at_surface_eq_a1_div_distance (x Ys es ds v a1s fs : ℝ) (hx : 0 < x) (hYs : 0 < Ys) (hes : 0 < es) (hds : 0 < ds)
    (hv : 0 < v) (hne : π * (1 - v) ≠ 0) (hne1 : 1 - v ≠ 0) (hne2 : π * (x ^ 2 + 0 ^ 2) ≠ 0)
    (ea1s : a1s = 2 * (1 + v) * Ys * es ^ 2 * ds ^ 2 / (π * (1 - v)))
    (efs : fs = Ys * es * ds / (1 - v)) :
    (-es) * ds * ((-2) * (1 + v) * fs * x / (π * (x ^ 2 + 0 ^ 2))) = a1s / x := by
  subst efs ea1s
  field_simp
  ring

/-- With sxx the lateral stress of a surface step at distance x and depth zero, −fs times the lateral strain (1−v²)·sxx/Ys equals a1s/x. -/
theorem neg_step_force_times_surface_strain_eq_a1_div_distance (x Ys es ds v a1s fs : ℝ) (hx : 0 < x) (hYs : 0 < Ys) (hes : 0 < es) (hds : 0 < ds)
    (hv : 0 < v) (hne : π * (1 - v) ≠ 0) (hne1 : 1 - v ≠ 0)
    (hne2 : π * (x ^ 2 + 0 ^ 2) ^ 2 ≠ 0)
    (ea1s : a1s = 2 * (1 + v) * Ys * es ^ 2 * ds ^ 2 / (π * (1 - v)))
    (efs : fs = Ys * es * ds / (1 - v)) :
    (-fs) * (1 - v ^ 2) * ((-2) * fs * x ^ 3 / (π * (x ^ 2 + 0 ^ 2) ^ 2)) / Ys = a1s / x := by
  subst efs ea1s
  field_simp
  ring

/-- With skk the stress trace of a surface step at lateral distance x and depth z, the energy es·ds·skk per step length and per unit advance of a buried step that removes film there equals the derivative with respect to x of −(a1s/2)·ln(x² + z²), with a1s written out. -/
theorem buried_step_energy_change_eq_deriv_log_potential (x z Ys es ds v fs : ℝ) (hx : 0 < x) (hz : 0 < z) (hYs : 0 < Ys) (hes : 0 < es)
    (hds : 0 < ds) (hv : 0 < v) (hne : 1 - v ≠ 0) (hne1 : π * (1 - v) ≠ 0)
    (efs : fs = Ys * es * ds / (1 - v)) :
    es * ds * ((-2) * (1 + v) * fs * x / (π * (x ^ 2 + z ^ 2))) = deriv (fun x ↦ (-(2 * (1 + v) * Ys * es ^ 2 * ds ^ 2 / (π * (1 - v)))) * log (x ^ 2 + z ^ 2) / 2) x := by
  subst efs
  have hder : HasDerivAt (fun x ↦ (-(2 * (1 + v) * Ys * es ^ 2 * ds ^ 2 / (π * (1 - v)))) * log (x ^ 2 + z ^ 2) / 2) _ x :=
    (((((hasDerivAt_id' _).fun_pow 2).add_const (z ^ 2)).log (by positivity)).const_mul (-(2 * (1 + v) * Ys * es ^ 2 * ds ^ 2 / (π * (1 - v))))).div_const 2
  rw [hder.deriv]
  field_simp
  ring

end ElasticForcesOnSurfaceStepsAnd
